import Mathlib

/-!
# Particle survival under random spray impacts on a wafer

Drops strike a wafer of area Ax at mean rate Jx per unit area and time; each removes every particle within distance bb of its impact point. The n0 initial particles are fixed points at least bb from the rim; tt is the elapsed time. Assume a Poisson number of impacts, with mean Jx·Ax·tt, placed independently and uniformly. Each hits a given particle with probability π·bb²/Ax, and the particle survives with probability exp(−(hit probability)·(mean number of impacts)). With decay constant kk = π·bb²·Jx, the mean number remaining is n0·exp(−kk·tt).

In a variant, the rate is constant within a run but equals Jx·(1 + ep) or Jx·(1 − ep) with equal probability, where 0 < ep < 1. The survival probability averaged over runs is then exp(−kk·tt)·cosh(ep·kk·tt). The theorems take these expressions as given.
-/

open Real

namespace ParticleSurvivalUnderRandomSprayImpacts

/-- The wafer area cancels in the survival probability: exp(−(π·bb²/Ax)·(Jx·Ax·tt)) equals exp(−π·bb²·Jx·tt). -/
theorem wafer_area_cancels_in_survival_probability (tt bb Jx Ax : ℝ) (htt : 0 < tt) (hbb : 0 < bb) (hJx : 0 < Jx) (hAx : 0 < Ax) :
    exp ((-(π * bb ^ 2 / Ax)) * (Jx * Ax * tt)) = exp ((-π) * bb ^ 2 * Jx * tt) := by
  field_simp

/-- The derivative of the mean residue n0·exp(−kk·tt) with respect to the time tt is −kk times that residue. -/
theorem exponential_mean_residue_satisfies_decay_equation (kk tt n0 : ℝ) (hkk : 0 < kk) (htt : 0 < tt) (hn0 : 0 < n0) :
    deriv (fun tt ↦ n0 * exp ((-kk) * tt)) tt = (-kk) * n0 * exp ((-kk) * tt) := by
  have hder : HasDerivAt (fun tt ↦ n0 * exp ((-kk) * tt)) _ tt :=
    ((hasDerivAt_id' _).const_mul (-kk)).exp.const_mul n0
  rw [hder.deriv]
  ring

/-- For the run-averaged survival probability S = exp(−kk·tt)·cosh(ep·kk·tt), the loss rate per survivor, −(dS/dtt)/S, equals kk·(1 − ep·tanh(ep·kk·tt)). -/
theorem loss_rate_per_survivor_for_two_rate_mixture (kk tt ep : ℝ) (hkk : 0 < kk) (htt : 0 < tt) (hep : 0 < ep) :
    (-deriv (fun tt ↦ exp ((-kk) * tt) * cosh (ep * kk * tt)) tt) / (exp ((-kk) * tt) * cosh (ep * kk * tt)) = kk * (1 - ep * tanh (ep * kk * tt)) := by
  have hder : HasDerivAt (fun tt ↦ exp ((-kk) * tt) * cosh (ep * kk * tt)) _ tt :=
    ((hasDerivAt_id' _).const_mul (-kk)).exp.fun_mul ((hasDerivAt_id' _).const_mul (ep * kk)).cosh
  rw [hder.deriv]
  simp only [Real.sinh_eq, Real.cosh_eq, Real.tanh_eq_sinh_div_cosh]
  field_simp
  ring

end ParticleSurvivalUnderRandomSprayImpacts
